import Mathlib

/-!
# Power spectrum of a growing buffer layer: time dependence of one mode

The height h of a growing surface, measured from its mean plane, obeys ∂h/∂t = ν∇²h − κ∇⁴h + η with constant ν and κ. The noise η has zero mean, is independent of the starting surface, and has correlation 2d·δ²(x − x′)·δ(t − t′). The power of a mode with wavevector q is ⟨|h_q|²⟩, where h_q is the Fourier integral of h divided by the square root of the surface area.

In the theorems, g = νq² + κq⁴ is the decay rate of the mode's amplitude, d is the noise strength (half the prefactor of the correlation), t is the growth time, s0 is the starting power, and St is the power at time t. The theorems take as given the resulting formula

St = s0·exp(−2gt) + (d/g)·(1 − exp(−2gt)),

and assume that g, d, s0 and the variable t are positive.
-/

open Real

namespace PowerSpectrumOfAGrowingBuffer

/-- At time zero, the formula for the power of a mode gives the starting power s0. -/
theorem power_at_time_zero_eq_starting_power (g d s0 : ℝ) (hg : 0 < g) (hd : 0 < d) (hs0 : 0 < s0) :
    s0 * exp ((-2) * g * 0) + d / g * (1 - exp ((-2) * g * 0)) = s0 := by
  norm_num

/-- The formula for the power of a mode satisfies the rate equation: its derivative with respect to the time t equals 2d − 2g·St. -/
theorem power_satisfies_rate_equation (g d s0 t St : ℝ) (hg : 0 < g) (hd : 0 < d) (hs0 : 0 < s0) (ht : 0 < t)
    (eSt : St = s0 * exp ((-2) * g * t) + d / g * (1 - exp ((-2) * g * t))) :
    deriv (fun t ↦ s0 * exp ((-2) * g * t) + d / g * (1 - exp ((-2) * g * t))) t = 2 * d - 2 * g * St := by
  subst eSt
  have hder : HasDerivAt (fun t ↦ s0 * exp ((-2) * g * t) + d / g * (1 - exp ((-2) * g * t))) _ t :=
    (((hasDerivAt_id' _).const_mul ((-2) * g)).exp.const_mul s0).fun_add ((((hasDerivAt_id' _).const_mul ((-2) * g)).exp.const_sub 1).const_mul (d / g))
  rw [hder.deriv]
  field_simp
  ring

/-- The difference between the power at time t and the level d/g equals its starting value s0 − d/g multiplied by exp(−2gt). -/
theorem power_deviation_from_d_over_g_decays_exponentially (g d s0 t St : ℝ) (hg : 0 < g) (hd : 0 < d) (hs0 : 0 < s0) (ht : 0 < t)
    (eSt : St = s0 * exp ((-2) * g * t) + d / g * (1 - exp ((-2) * g * t))) :
    St - d / g = (s0 - d / g) * exp ((-2) * g * t) := by
  subst eSt
  ring

/-- The change in power after time t, St − s0, equals the starting gap d/g − s0 multiplied by 1 − exp(−2gt). -/
theorem power_change_eq_fraction_of_starting_gap (g d s0 t St : ℝ) (hg : 0 < g) (hd : 0 < d) (hs0 : 0 < s0) (ht : 0 < t)
    (eSt : St = s0 * exp ((-2) * g * t) + d / g * (1 - exp ((-2) * g * t))) :
    St - s0 = (d / g - s0) * (1 - exp ((-2) * g * t)) := by
  subst eSt
  ring

end PowerSpectrumOfAGrowingBuffer
